import Mathlib

/-!
# Oxygen displacement by an inert gas in an enclosure with a fixed exhaust flow

An enclosure of fixed free volume Vs, initially full of room air with oxygen mole fraction xs, has an exhaust drawing the constant volume flow Es. From time ts = 0, an inert, oxygen-free gas is released inside at the constant volume flow Rs. The mixture is ideal and perfectly mixed at constant temperature and pressure. Openings to the room pass gas one way at a time.

For Rs < Es, make-up air enters at Es − Rs, and the oxygen mole fraction is xlow. For Rs ≥ Es, no air enters, Rs − Es leaves through the openings, and the oxygen mole fraction is xhigh. Qs is the throughput, physically max(Es, Rs), in the theorems any positive number. Covering both regimes, ygen and xgen are the mole fractions of released gas and oxygen. Derivatives are with respect to ts.
-/

open Real

namespace OxygenDisplacementByAnInertGas

/-- The oxygen fraction xlow = xs(1 − Rs/Es) + xs(Rs/Es)·exp(−Es·ts/Vs) satisfies the balance Vs·dxlow/dts = xs(Es − Rs) − Es·xlow: oxygen brought in by make-up air minus oxygen drawn off by the exhaust. -/
theorem small_release_solution_satisfies_oxygen_balance (Vs Es Rs xs ts xlow : ℝ) (hVs : 0 < Vs) (hEs : 0 < Es) (hRs : 0 < Rs) (hxs : 0 < xs)
    (hts : 0 < ts)
    (exlow : xlow = xs * (1 - Rs / Es) + xs * (Rs / Es) * exp ((-Es) * ts / Vs)) :
    Vs * deriv (fun ts ↦ xs * (1 - Rs / Es) + xs * (Rs / Es) * exp ((-Es) * ts / Vs)) ts = xs * (Es - Rs) - Es * xlow := by
  subst exlow
  have hder : HasDerivAt (fun ts ↦ xs * (1 - Rs / Es) + xs * (Rs / Es) * exp ((-Es) * ts / Vs)) _ ts :=
    ((((hasDerivAt_id' _).const_mul (-Es)).div_const Vs).exp.const_mul (xs * (Rs / Es))).const_add (xs * (1 - Rs / Es))
  rw [hder.deriv]
  field_simp
  ring

/-- At time zero, the expression for the oxygen fraction under a release smaller than the exhaust equals the room-air value xs. -/
theorem small_release_solution_starts_at_room_air (Vs Es Rs xs : ℝ) (hVs : 0 < Vs) (hEs : 0 < Es) (hRs : 0 < Rs) (hxs : 0 < xs) :
    xs * (1 - Rs / Es) + xs * (Rs / Es) * exp ((-Es) * 0 / Vs) = xs := by
  simp
  ring

/-- The oxygen fraction xhigh = xs·exp(−Rs·ts/Vs) satisfies the balance Vs·dxhigh/dts = −Es·xhigh − (Rs − Es)·xhigh, in which oxygen leaves through the exhaust and the openings and none enters. -/
theorem large_release_solution_satisfies_oxygen_balance (Vs Es Rs xs ts xhigh : ℝ) (hVs : 0 < Vs) (hEs : 0 < Es) (hRs : 0 < Rs) (hxs : 0 < xs)
    (hts : 0 < ts) (exhigh : xhigh = xs * exp ((-Rs) * ts / Vs)) :
    Vs * deriv (fun ts ↦ xs * exp ((-Rs) * ts / Vs)) ts = (-Es) * xhigh - (Rs - Es) * xhigh := by
  subst exhigh
  have hder : HasDerivAt (fun ts ↦ xs * exp ((-Rs) * ts / Vs)) _ ts :=
    (((hasDerivAt_id' _).const_mul (-Rs)).div_const Vs).exp.const_mul xs
  rw [hder.deriv]
  field_simp
  ring

/-- At time zero, the expression for the oxygen fraction under a release that matches or exceeds the exhaust equals the room-air value xs. -/
theorem large_release_solution_starts_at_room_air (Vs Rs xs : ℝ) (hVs : 0 < Vs) (hRs : 0 < Rs) (hxs : 0 < xs) :
    xs * exp ((-Rs) * 0 / Vs) = xs := by
  norm_num

/-- With the exhaust flow set equal to the release Rs, the small-release expression for the oxygen fraction equals the large-release solution xhigh. -/
theorem solutions_agree_when_release_equals_exhaust (Vs Rs xs ts xhigh : ℝ) (hVs : 0 < Vs) (hRs : 0 < Rs) (hxs : 0 < xs) (hts : 0 < ts)
    (exhigh : xhigh = xs * exp ((-Rs) * ts / Vs)) :
    xs * (1 - Rs / Rs) + xs * (Rs / Rs) * exp ((-Rs) * ts / Vs) = xhigh := by
  subst exhigh
  field_simp
  ring

/-- The fraction of released gas ygen = (Rs/Qs)(1 − exp(−Qs·ts/Vs)) satisfies the balance Vs·dygen/dts = Rs − Qs·ygen: the release minus what the throughput carries away. -/
theorem released_gas_fraction_satisfies_balance (Vs Rs Qs ts ygen : ℝ) (hVs : 0 < Vs) (hRs : 0 < Rs) (hQs : 0 < Qs) (hts : 0 < ts)
    (eygen : ygen = Rs / Qs * (1 - exp ((-Qs) * ts / Vs))) :
    Vs * deriv (fun ts ↦ Rs / Qs * (1 - exp ((-Qs) * ts / Vs))) ts = Rs - Qs * ygen := by
  subst eygen
  have hder : HasDerivAt (fun ts ↦ Rs / Qs * (1 - exp ((-Qs) * ts / Vs))) _ ts :=
    ((((hasDerivAt_id' _).const_mul (-Qs)).div_const Vs).exp.const_sub 1).const_mul (Rs / Qs)
  rw [hder.deriv]
  field_simp
  ring

/-- With ygen = (Rs/Qs)(1 − exp(−Qs·ts/Vs)), the combined formula xgen = xs(1 − ygen) satisfies the oxygen balance Vs·dxgen/dts = xs(Qs − Rs) − Qs·xgen, where Qs − Rs is the flow of make-up air. -/
theorem combined_formula_satisfies_oxygen_balance (Vs Rs Qs xs ts ygen xgen : ℝ) (hVs : 0 < Vs) (hRs : 0 < Rs) (hQs : 0 < Qs)
    (hxs : 0 < xs) (hts : 0 < ts) (eygen : ygen = Rs / Qs * (1 - exp ((-Qs) * ts / Vs)))
    (exgen : xgen = xs * (1 - ygen)) :
    Vs * deriv (fun ts ↦ xs * (1 - Rs / Qs * (1 - exp ((-Qs) * ts / Vs)))) ts = xs * (Qs - Rs) - Qs * xgen := by
  subst exgen eygen
  have hder : HasDerivAt (fun ts ↦ xs * (1 - Rs / Qs * (1 - exp ((-Qs) * ts / Vs)))) _ ts :=
    ((((((hasDerivAt_id' _).const_mul (-Qs)).div_const Vs).exp.const_sub 1).const_mul (Rs / Qs)).const_sub 1).const_mul xs
  rw [hder.deriv]
  field_simp
  ring

/-- With the throughput set equal to the exhaust flow Es, the combined formula for the oxygen fraction equals the small-release solution xlow. -/
theorem combined_formula_gives_small_release_solution (Vs Es Rs xs ts xlow : ℝ) (hVs : 0 < Vs) (hEs : 0 < Es) (hRs : 0 < Rs) (hxs : 0 < xs)
    (hts : 0 < ts)
    (exlow : xlow = xs * (1 - Rs / Es) + xs * (Rs / Es) * exp ((-Es) * ts / Vs)) :
    xs * (1 - Rs / Es * (1 - exp ((-Es) * ts / Vs))) = xlow := by
  subst exlow
  ring

/-- With the throughput set equal to the release Rs, the combined formula for the oxygen fraction equals the large-release solution xhigh. -/
theorem combined_formula_gives_large_release_solution (Vs Rs xs ts xhigh : ℝ) (hVs : 0 < Vs) (hRs : 0 < Rs) (hxs : 0 < xs) (hts : 0 < ts)
    (exhigh : xhigh = xs * exp ((-Rs) * ts / Vs)) :
    xs * (1 - Rs / Rs * (1 - exp ((-Rs) * ts / Vs))) = xhigh := by
  subst exhigh
  field_simp
  ring

/-- At any time ts > 0, the oxygen fraction given by the combined formula changes at the rate −(xs·Rs/Vs)·exp(−Qs·ts/Vs). -/
theorem rate_of_change_of_oxygen_fraction (Vs Rs Qs xs ts : ℝ) (hVs : 0 < Vs) (hRs : 0 < Rs) (hQs : 0 < Qs) (hxs : 0 < xs)
    (hts : 0 < ts) :
    deriv (fun ts ↦ xs * (1 - Rs / Qs * (1 - exp ((-Qs) * ts / Vs)))) ts = (-(xs * Rs / Vs)) * exp ((-Qs) * ts / Vs) := by
  have hder : HasDerivAt (fun ts ↦ xs * (1 - Rs / Qs * (1 - exp ((-Qs) * ts / Vs)))) _ ts :=
    ((((((hasDerivAt_id' _).const_mul (-Qs)).div_const Vs).exp.const_sub 1).const_mul (Rs / Qs)).const_sub 1).const_mul xs
  rw [hder.deriv]
  field_simp

end OxygenDisplacementByAnInertGas
